import Mathlib

/-!
# Oxygen plasma etching of a polymer: coverage, undercut and apparent activation energies

A masked polymer film is etched in an oxygen plasma. Oxygen atoms stick only on free carbon sites; oxidised sites (fraction θ) leave as CO, thermally or by ion impact. Ions hit only the trench floor; floor and walls share oxygen flux and temperature T.

Here a is sticking probability times oxygen flux, b is yield times ion flux, and k is the thermal desorption flux at full coverage; a, b and the carbon density are independent of time and temperature. Steady recession rates times carbon density are a(k+b)/(a+k+b) (floor) and ak/(a+k) (wall).

In the time-dependent balance, n counts sites per area, t is time, and q is the initial excess of θ over its steady value. In the Arrhenius law k = q·exp(−w·x), q is instead the prefactor, w the desorption barrier, and x = 1/(k_B·T). All variables are positive.
-/

open Real

namespace OxygenPlasmaEtchingOfAPolymer

/-- At the coverage θ = a/(a+k+b), the oxidation flux a(1−θ) onto free sites equals the flux θ(k+b) of thermal and ion-induced removal. -/
theorem steady_coverage_balances_oxidation_and_removal (a b k : ℝ) (ha : 0 < a) (hb : 0 < b) (hk : 0 < k) :
    a * (1 - a / (a + k + b)) = a / (a + k + b) * (k + b) := by
  field_simp
  ring

/-- The ratio of the steady wall rate to the steady floor rate, which is the undercut per unit etch depth, equals 1 − ab/((a+k)(b+k)). -/
theorem wall_to_floor_rate_ratio (a b k : ℝ) (ha : 0 < a) (hb : 0 < b) (hk : 0 < k) :
    a * k / (a + k) / (a * (k + b) / (a + k + b)) = 1 - a * b / ((a + k) * (b + k)) := by
  field_simp
  ring

/-- The coverage θ(t) = a/(a+k+b) + q·exp(−(a+k+b)t/n), which relaxes to its steady value with time constant n/(a+k+b), satisfies the site balance n·dθ/dt = a(1−θ) − (k+b)θ. -/
theorem exponential_relaxation_solves_site_balance (a b k n t q : ℝ) (ha : 0 < a) (hb : 0 < b) (hk : 0 < k) (hn : 0 < n) (ht : 0 < t)
    (hq : 0 < q) :
    n * deriv (fun t ↦ a / (a + k + b) + q * exp ((-(a + k + b)) * t / n)) t = a * (1 - (a / (a + k + b) + q * exp ((-(a + k + b)) * t / n))) - (k + b) * (a / (a + k + b) + q * exp ((-(a + k + b)) * t / n)) := by
  have hder : HasDerivAt (fun t ↦ a / (a + k + b) + q * exp ((-(a + k + b)) * t / n)) _ t :=
    ((((hasDerivAt_id' _).const_mul (-(a + k + b))).div_const n).exp.const_mul q).const_add (a / (a + k + b))
  rw [hder.deriv]
  field_simp
  ring

/-- With k = q·exp(−w·x), the apparent activation energy of the floor rate, minus the derivative of its logarithm with respect to x, equals the barrier w times the floor coverage a/(a+k+b) times the thermal share k/(k+b) of the removal flux. -/
theorem floor_apparent_activation_energy (a b x w q : ℝ) (ha : 0 < a) (hb : 0 < b) (hx : 0 < x) (hw : 0 < w) (hq : 0 < q) :
    -deriv (fun x ↦ log (a * (q * exp ((-w) * x) + b) / (a + q * exp ((-w) * x) + b))) x = w * a / (a + q * exp ((-w) * x) + b) * q * exp ((-w) * x) / (q * exp ((-w) * x) + b) := by
  have hder : HasDerivAt (fun x ↦ log (a * (q * exp ((-w) * x) + b) / (a + q * exp ((-w) * x) + b))) _ x :=
    ((((((hasDerivAt_id' _).const_mul (-w)).exp.const_mul q).add_const b).const_mul a).fun_div (((((hasDerivAt_id' _).const_mul (-w)).exp.const_mul q).const_add a).add_const b) (by positivity)).log (by positivity)
  rw [hder.deriv]
  field_simp
  ring

/-- With k = q·exp(−w·x), the apparent activation energy of the wall rate, minus the derivative of its logarithm with respect to x, equals the barrier w times the wall coverage a/(a+k). -/
theorem wall_apparent_activation_energy (a x w q : ℝ) (ha : 0 < a) (hx : 0 < x) (hw : 0 < w) (hq : 0 < q) :
    -deriv (fun x ↦ log (a * q * exp ((-w) * x) / (a + q * exp ((-w) * x)))) x = w * a / (a + q * exp ((-w) * x)) := by
  have hder : HasDerivAt (fun x ↦ log (a * q * exp ((-w) * x) / (a + q * exp ((-w) * x)))) _ x :=
    ((((hasDerivAt_id' _).const_mul (-w)).exp.const_mul (a * q)).fun_div ((((hasDerivAt_id' _).const_mul (-w)).exp.const_mul q).const_add a) (by positivity)).log (by positivity)
  rw [hder.deriv]
  field_simp
  ring

/-- The derivative of the undercut per unit etch depth, 1 − ab/((a+k)(b+k)), with respect to the thermal desorption flux k is ab(a+b+2k)/((a+k)²(b+k)²). -/
theorem relative_undercut_derivative_in_desorption_flux (a b k : ℝ) (ha : 0 < a) (hb : 0 < b) (hk : 0 < k) :
    deriv (fun k ↦ 1 - a * b / ((a + k) * (b + k))) k = a * b * (a + b + 2 * k) / ((a + k) ^ 2 * (b + k) ^ 2) := by
  have hder : HasDerivAt (fun k ↦ 1 - a * b / ((a + k) * (b + k))) _ k :=
    ((hasDerivAt_const _ (a * b)).fun_div (((hasDerivAt_id' _).const_add a).fun_mul ((hasDerivAt_id' _).const_add b)) (by positivity)).const_sub 1
  rw [hder.deriv]
  ring

end OxygenPlasmaEtchingOfAPolymer
